import Mathlib

/-!
# Model electron yield of an insulating film under an electron beam

An insulating film under an electron beam receives landing electrons and emits secondary and backscattered ones. The total yield sig is the number of electrons emitted per landing electron, with both kinds counted. It is taken to depend only on the landing energy x, the kinetic energy with which a beam electron reaches the surface. The premise is the model yield sig = (a + b)·x / (x² + a·b), where a and b are the crossover energies, that is, the landing energies at which the yield equals one. The energies x, a and b are positive.
-/

open Real

namespace ModelElectronYieldOfAnInsulating

/-- For the model yield, one minus the yield equals the product of the differences between the landing energy and each crossover energy, divided by x² + a·b. -/
theorem one_sub_yield_eq_factored_form (x a b sig : ℝ) (hx : 0 < x) (ha : 0 < a) (hb : 0 < b)
    (esig : sig = (a + b) * x / (x ^ 2 + a * b)) :
    1 - sig = (x - a) * (x - b) / (x ^ 2 + a * b) := by
  subst esig
  field_simp
  ring

/-- At a landing energy equal to the geometric mean √(a·b) of the crossover energies, the model yield is (a + b) / (2·√(a·b)). -/
theorem yield_at_geometric_mean_of_crossovers (a b : ℝ) (ha : 0 < a) (hb : 0 < b) :
    (a + b) * √(a * b) / ((√(a * b)) ^ 2 + a * b) = (a + b) / (2 * √(a * b)) := by
  field_simp
  rw [Real.sq_sqrt (by positivity)]
  ring

end ModelElectronYieldOfAnInsulating
